import Mathlib

/-!
# Tungsten growth from WF₆ on a boron layer

WF₆ permeates a growing tungsten film and reacts at the buried boron interface: WF₆ + 2 B → W + 2 BF₃. Boron supplies all electrons, all reduced tungsten stays in the film, and all oxidized boron leaves as BF₃ without limiting the rate. The layers are uniform, their area is constant, and the WF₆ flux is steady.

x is the tungsten thickness, cc the WF₆ concentration at the outer face, P the permeation coefficient and kap the first-order surface rate coefficient. l = P/kap is the transport length, t the accumulated exposure time and g = vm·kap·cc the initial growth rate of the thickness. b is the initial boron thickness and xg the tungsten thickness when the boron is used up. vs and vm are the volumes per atom of boron and tungsten; nn and zz are the oxidation states of tungsten in WF₆ and boron in BF₃.
-/

open Real

namespace TungstenGrowthFromWfOnA

/-- At the interface concentration cc/(1 + kap·x/P), the WF₆ flux through the tungsten equals the flux consumed by the surface reaction. -/
theorem permeation_flux_eq_reaction_flux (x kap P cc : ℝ) (hx : 0 < x) (hkap : 0 < kap) (hP : 0 < P) (hcc : 0 < cc) :
    P * (cc - cc / (1 + kap * x / P)) / x = kap * cc / (1 + kap * x / P) := by
  field_simp
  ring

/-- The tungsten thickness l·(√(1 + 2·g·t/l) − 1) grows at the rate g divided by one plus the ratio of this thickness to l. -/
theorem tungsten_thickness_satisfies_growth_law (l g t : ℝ) (hl : 0 < l) (hg : 0 < g) (ht : 0 < t)
    (hne : 1 + (√(1 + 2 * g * t / l) - 1) ≠ 0) :
    deriv (fun t ↦ l * (√(1 + 2 * g * t / l) - 1)) t = g / (1 + (√(1 + 2 * g * t / l) - 1)) := by
  have hder : HasDerivAt (fun t ↦ l * (√(1 + 2 * g * t / l) - 1)) _ t :=
    ((((((hasDerivAt_id' _).const_mul (2 * g)).div_const l).const_add 1).sqrt (by positivity)).sub_const 1).const_mul l
  rw [hder.deriv]
  grind

/-- The exposure time given by the growth law for the final tungsten thickness xg is the sum of a reaction term linear in the initial boron thickness and a permeation term quadratic in it. -/
theorem exhaustion_time_eq_reaction_term_add_permeation_term (b nn zz vs vm kap P cc xg : ℝ) (hb : 0 < b) (hnn : 0 < nn) (hzz : 0 < zz) (hvs : 0 < vs)
    (hvm : 0 < vm) (hkap : 0 < kap) (hP : 0 < P) (hcc : 0 < cc)
    (exg : xg = b * zz * vm / (nn * vs)) :
    (xg + xg ^ 2 * kap / (2 * P)) / (vm * kap * cc) = zz * b / (nn * vs * kap * cc) + zz ^ 2 * vm * b ^ 2 / (2 * nn ^ 2 * vs ^ 2 * P * cc) := by
  subst exg
  field_simp

end TungstenGrowthFromWfOnA
